import Mathlib

/-!
# Gate-voltage spacing of single-electron charging steps in a storage dot

A conducting dot couples through constant capacitances Cgs to a gate at potential Vs and Ccs to a channel; Cs = Cgs+Ccs. It exchanges electrons only with the channel, whose potential and Fermi level are zero. The dot holds Ns excess electrons, each of charge −q, and has potential ph; charging shifts its levels rigidly. Graw is the field energy minus Vs times the gate charge Cgs(Vs−ph). wN is the electrostatic work of adding electron Ns. Electrons Ns and Ns+1 take levels e1 and e2 (quoted at ph = 0) and enter, at zero temperature, at gate potentials VN and VNext. With all levels equal to e1, ns is the continuous electron number of lowest energy. For dense levels ε with Fermi energy ε_F at thermal energy kT, u = (ε−ε_F)/kT and xp = (ε_F+wN)/kT.
-/

open Real

namespace GateVoltageSpacingOfSingleElectron

/-- With the dot potential ph = (Cgs·Vs − Ns·q)/Cs, the charges on the dot's sides of the two capacitors add up to the dot charge −Ns·q. -/
theorem dot_potential_satisfies_gauss_law (q Cgs Ccs Vs Ns Cs ph : ℝ) (hq : 0 < q) (hCgs : 0 < Cgs) (hCcs : 0 < Ccs) (hVs : 0 < Vs)
    (eCs : Cs = Cgs + Ccs) (eph : ph = (Cgs * Vs - Ns * q) / Cs) :
    Ccs * ph + Cgs * (ph - Vs) = (-Ns) * q := by
  subst eph eCs
  field_simp
  ring

/-- The energy of the two capacitors and the voltage source equals (Ns·q − Cgs·Vs)²/(2Cs) − Cgs·Vs²/2. -/
theorem field_and_source_energy_is_parabola_in_charge (q Cgs Ccs Vs Ns Cs ph Graw : ℝ) (hq : 0 < q) (hCgs : 0 < Cgs) (hCcs : 0 < Ccs)
    (hVs : 0 < Vs) (eCs : Cs = Cgs + Ccs) (eph : ph = (Cgs * Vs - Ns * q) / Cs)
    (eGraw : Graw = Ccs * ph ^ 2 / 2 + Cgs * (Vs - ph) ^ 2 / 2 - Vs * Cgs * (Vs - ph)) :
    Graw = (Ns * q - Cgs * Vs) ^ 2 / (2 * Cs) - Cgs * Vs ^ 2 / 2 := by
  subst eGraw eph eCs
  field_simp
  ring

/-- At fixed gate potential, the energy of field and source with Ns electrons minus that with Ns − 1 electrons is wN = (Ns − ½)q²/Cs − q·Cgs·Vs/Cs. -/
theorem electrostatic_cost_of_adding_one_electron (q Cgs Ccs Vs Ns Cs ph Graw wN : ℝ) (hq : 0 < q) (hCgs : 0 < Cgs) (hCcs : 0 < Ccs)
    (hVs : 0 < Vs) (eCs : Cs = Cgs + Ccs) (eph : ph = (Cgs * Vs - Ns * q) / Cs)
    (eGraw : Graw = Ccs * ph ^ 2 / 2 + Cgs * (Vs - ph) ^ 2 / 2 - Vs * Cgs * (Vs - ph))
    (ewN : wN = (Ns - 1 / 2) * q ^ 2 / Cs - q * Cgs * Vs / Cs) :
    Graw - (Ccs * ((Cgs * Vs - (Ns - 1) * q) / (Cgs + Ccs)) ^ 2 / 2 + Cgs * (Vs - (Cgs * Vs - (Ns - 1) * q) / (Cgs + Ccs)) ^ 2 / 2 - Vs * Cgs * (Vs - (Cgs * Vs - (Ns - 1) * q) / (Cgs + Ccs))) = wN := by
  subst ewN eGraw eph eCs
  field_simp
  ring

/-- At fixed gate potential, the cost of adding electron Ns + 1 (electrostatic work plus level energy) minus that of adding electron Ns is the charging energy q²/Cs plus the level gap e2 − e1. -/
theorem successive_addition_costs_differ_by_charging_energy_plus_level_gap (q Cgs Ccs Vs Ns e1 e2 Cs wN : ℝ) (hq : 0 < q) (hCgs : 0 < Cgs) (hCcs : 0 < Ccs)
    (hVs : 0 < Vs) (eCs : Cs = Cgs + Ccs)
    (ewN : wN = (Ns - 1 / 2) * q ^ 2 / Cs - q * Cgs * Vs / Cs) :
    (Ns + 1 - 1 / 2) * q ^ 2 / (Cgs + Ccs) - q * Cgs * Vs / (Cgs + Ccs) + e2 - wN - e1 = q ^ 2 / Cs + e2 - e1 := by
  subst ewN eCs
  ring

/-- At the gate potential VN = (Ns − ½)q/Cgs + Cs·e1/(Cgs·q), the electrostatic work of adding electron Ns equals −e1, so it cancels the level energy. -/
theorem addition_cost_vanishes_at_step_voltage (q Cgs Ccs Ns e1 Cs VN : ℝ) (hq : 0 < q) (hCgs : 0 < Cgs) (hCcs : 0 < Ccs)
    (eCs : Cs = Cgs + Ccs) (eVN : VN = (Ns - 1 / 2) * q / Cgs + Cs * e1 / (Cgs * q)) :
    (Ns - 1 / 2) * q ^ 2 / (Cgs + Ccs) - q * Cgs * VN / (Cgs + Ccs) = -e1 := by
  subst eVN eCs
  field_simp
  ring

/-- The step voltages of electrons Ns + 1 and Ns differ by q/Cgs + (Cs/Cgs)(e2 − e1)/q. -/
theorem spacing_of_successive_step_voltages (q Cgs Ccs Ns e1 e2 Cs VN VNext : ℝ) (hq : 0 < q) (hCgs : 0 < Cgs) (hCcs : 0 < Ccs)
    (eCs : Cs = Cgs + Ccs) (eVN : VN = (Ns - 1 / 2) * q / Cgs + Cs * e1 / (Cgs * q))
    (eVNext : VNext = (Ns + 1 / 2) * q / Cgs + Cs * e2 / (Cgs * q)) :
    VNext - VN = q / Cgs + Cs / Cgs * (e2 - e1) / q := by
  subst eVNext eVN eCs
  ring

/-- At the step voltage VN, q times the potential of the dot with Ns − 1 electrons equals the level energy e1 plus the self-energy q²/(2Cs). -/
theorem dot_potential_before_transfer_at_step (q Cgs Ccs Ns e1 Cs VN : ℝ) (hq : 0 < q) (hCgs : 0 < Cgs) (hCcs : 0 < Ccs)
    (eCs : Cs = Cgs + Ccs) (eVN : VN = (Ns - 1 / 2) * q / Cgs + Cs * e1 / (Cgs * q)) :
    q * ((Cgs * VN - (Ns - 1) * q) / (Cgs + Ccs)) = e1 + q ^ 2 / (2 * Cs) := by
  subst eVN eCs
  field_simp
  ring

/-- The dot potential with Ns electrons at VNext minus the dot potential with Ns − 1 electrons at VN is (e2 − e1)/q. -/
theorem dot_potential_change_between_steps_is_level_gap_over_charge (q Cgs Ccs Ns e1 e2 Cs VN VNext : ℝ) (hq : 0 < q) (hCgs : 0 < Cgs) (hCcs : 0 < Ccs)
    (eCs : Cs = Cgs + Ccs) (eVN : VN = (Ns - 1 / 2) * q / Cgs + Cs * e1 / (Cgs * q))
    (eVNext : VNext = (Ns + 1 / 2) * q / Cgs + Cs * e2 / (Cgs * q)) :
    (Cgs * VNext - Ns * q) / (Cgs + Ccs) - (Cgs * VN - (Ns - 1) * q) / (Cgs + Ccs) = (e2 - e1) / q := by
  subst eVNext eVN eCs
  field_simp
  ring

/-- With the Fermi function f(y) = 1/(1 + exp y) and xp > 0, the occupation factor f(u + xp)(1 − f(u)) for tunnelling from an occupied channel state into an empty dot level equals (f(u) − f(u + xp))/(exp xp − 1). -/
theorem filling_factor_as_difference_of_fermi_functions (xp u : ℝ) (hxp : 0 < xp) (hne : exp xp - 1 ≠ 0) :
    1 / (1 + exp (u + xp)) * (1 - 1 / (1 + exp u)) = (1 / (1 + exp u) - 1 / (1 + exp (u + xp))) / (exp xp - 1) := by
  simp only [Real.exp_add, Real.exp_sub, Real.exp_neg]
  field_simp
  ring

/-- With the Fermi function f(y) = 1/(1 + exp y) and xp > 0, the occupation factor (1 − f(u + xp))f(u) for emptying a dot level is exp xp times the factor f(u + xp)(1 − f(u)) for filling it. -/
theorem emptying_factor_is_exponential_times_filling_factor (xp u : ℝ) (hxp : 0 < xp) :
    (1 - 1 / (1 + exp (u + xp))) / (1 + exp u) = exp xp * (1 / (1 + exp (u + xp))) * (1 - 1 / (1 + exp u)) := by
  simp only [Real.exp_add, Real.exp_sub, Real.exp_neg]
  field_simp
  ring

/-- With ns = Cgs·Vs/q − e1·Cs/q², the parabola (q²/(2Cs))(N − ns)² changes by the addition cost wN + e1 as N goes from Ns − 1 to Ns. -/
theorem addition_cost_as_increment_of_charging_parabola (q Cgs Ccs Vs Ns e1 Cs ns wN : ℝ) (hq : 0 < q) (hCgs : 0 < Cgs) (hCcs : 0 < Ccs)
    (hVs : 0 < Vs) (eCs : Cs = Cgs + Ccs) (ens : ns = Cgs * Vs / q - e1 * Cs / q ^ 2)
    (ewN : wN = (Ns - 1 / 2) * q ^ 2 / Cs - q * Cgs * Vs / Cs) :
    q ^ 2 / (2 * Cs) * ((Ns - ns) ^ 2 - (Ns - 1 - ns) ^ 2) = wN + e1 := by
  subst ewN ens eCs
  field_simp
  ring

end GateVoltageSpacingOfSingleElectron
